import Mathlib

/-!
# Two-level Brillouin–Wigner theory: weights, gap scaling and the iteration factor

A Hermitian two-level Hamiltonian has detuning dl = H₂₂−H₁₁ > 0 and coupling magnitude vv = |H₁₂| > 0. Measured from H₁₁, its eigenvalues solve the Brillouin–Wigner equation ε = vv²/(ε−dl). Taken as given are the gap Om = √(dl²+4vv²), the lower and upper roots ea = (dl−Om)/2 and eb = (dl+Om)/2, and the lower level's weight (probability) on state 1, Za = (1+dl/Om)/2. Each iteration of the equation multiplies (ε−ea)/(ε−eb) by −qq, where qq = (Om−dl)/(Om+dl). The dimensionless coupling is y = 2vv/dl.

The last theorem concerns a two-state model of the NH₃ inversion doublet with zero-field splitting Δ, dipole matrix element μ and static field F. There y = 2μF/Δ, the dimensionless coupling in the parity basis. In the oriented basis (dipoles ±μ), the detuning is y and the coupling magnitude is 1/2, in units of Δ.
-/

open Real

namespace TwoLevelBrillouinWignerTheoryWeights

/-- The upper root divided by the gap equals the lower level's weight on state 1, (1 + dl/Om)/2. -/
theorem upper_root_div_gap_eq_lower_weight (dl vv Om Za eb : ℝ) (hdl : 0 < dl) (hvv : 0 < vv) (eOm : Om = √(dl ^ 2 + 4 * vv ^ 2))
    (eZa : Za = (1 + dl / Om) / 2) (eeb : eb = (dl + Om) / 2) :
    eb / Om = Za := by
  subst eeb eZa eOm
  field_simp
  ring

/-- At fixed detuning, the logarithmic derivative of the gap with respect to the coupling magnitude, (vv/Om)·∂Om/∂vv, equals y²/(1 + y²), where y = 2vv/dl. -/
theorem gap_scaling_exponent_in_coupling (dl vv Om : ℝ) (hdl : 0 < dl) (hvv : 0 < vv) (eOm : Om = √(dl ^ 2 + 4 * vv ^ 2)) :
    vv * deriv (fun vv ↦ √(dl ^ 2 + 4 * vv ^ 2)) vv / Om = (2 * vv / dl) ^ 2 / (1 + (2 * vv / dl) ^ 2) := by
  subst eOm
  have hder : HasDerivAt (fun vv ↦ √(dl ^ 2 + 4 * vv ^ 2)) _ vv :=
    ((((hasDerivAt_id' _).fun_pow 2).const_mul 4).const_add (dl ^ 2)).sqrt (by positivity)
  rw [hder.deriv]
  field_simp
  rw [Real.sq_sqrt (by positivity)]
  ring

/-- The squared ratio of the two-term weak-coupling gap dl·(1 + y²/2) to the exact gap dl·√(1 + y²) equals 1 + y⁴/(4(1 + y²)). -/
theorem weak_coupling_gap_ratio_squared (y : ℝ) (hy : 0 < y) :
    (1 + y ^ 2 / 2) ^ 2 / (1 + y ^ 2) = 1 + y ^ 4 / (4 * (1 + y ^ 2)) := by
  field_simp
  ring

/-- The squared ratio of the two-term strong-coupling gap dl·y·(1 + 1/(2y²)) to the exact gap dl·√(1 + y²) equals 1 + y⁻⁴/(4(1 + y⁻²)), the weak-coupling expression with y replaced by 1/y. -/
theorem strong_coupling_gap_ratio_squared (y : ℝ) (hy : 0 < y) :
    (y * (1 + 1 / (2 * y ^ 2))) ^ 2 / (1 + y ^ 2) = 1 + 1 / y ^ 4 / (4 * (1 + 1 / y ^ 2)) := by
  field_simp
  ring

/-- The factor qq = (Om − dl)/(Om + dl) equals minus the ratio of the lower root to the upper root. -/
theorem iteration_factor_eq_neg_root_ratio (dl vv Om ea eb qq : ℝ) (hdl : 0 < dl) (hvv : 0 < vv) (eOm : Om = √(dl ^ 2 + 4 * vv ^ 2))
    (eea : ea = (dl - Om) / 2) (eeb : eb = (dl + Om) / 2) (eqq : qq = (Om - dl) / (Om + dl)) :
    qq = (-ea) / eb := by
  subst eqq eeb eea eOm
  field_simp
  ring

/-- The factor qq equals (1 − Za)/Za, the lower level's weight on state 2 divided by its weight on state 1. -/
theorem iteration_factor_eq_weight_ratio (dl vv Om Za qq : ℝ) (hdl : 0 < dl) (hvv : 0 < vv) (eOm : Om = √(dl ^ 2 + 4 * vv ^ 2))
    (eZa : Za = (1 + dl / Om) / 2) (eqq : qq = (Om - dl) / (Om + dl)) :
    qq = (1 - Za) / Za := by
  subst eqq eZa eOm
  field_simp
  ring

/-- For the inversion doublet at reduced field y > 0, let Z = (1 + y/√(y² + 4·(1/2)²))/2 be the lower level's weight on the state oriented along the field. Then 2Z − 1 equals y/√(1 + y²). -/
theorem twice_oriented_weight_sub_one (y : ℝ) (hy : 0 < y) :
    2 * ((1 + y / √(y ^ 2 + 4 * (1 / 2) ^ 2)) / 2) - 1 = y / √(1 + y ^ 2) := by
  ring

end TwoLevelBrillouinWignerTheoryWeights
